import Mathlib

/-!
# Cubic coefficient of a transistor with source resistance

A field-effect transistor has a linear resistance r in its source lead. The response is quasi-static, the gate current is zero, and the drain current depends on the intrinsic gate–source voltage alone. The small-signal drain current is i = g1·v + g2·v² + g3·v³ + …, where v is the intrinsic gate–source signal voltage. The signal voltage at the terminals is u = v + r·i. The terminal cubic coefficient, that is, the coefficient of u³ in i, is then (g3·(1 + g1·r) − 2·r·g2²)/(1 + g1·r)⁵. The dimensionless groups are x = g1·r and k = g1·g3/g2².
-/

open Real

namespace CubicCoefficientOfATransistorWith

/-- With the source resistance written as x/g1 and the intrinsic cubic coefficient as k·g2²/g1, the terminal cubic coefficient equals g2²/g1 times (k·(1 + x) − 2·x)/(1 + x)⁵. -/
theorem terminal_cubic_coefficient_in_dimensionless_groups (g1 g2 x k : ℝ) (hg1 : 0 < g1) (hg2 : 0 < g2) (hx : 0 < x) (hk : 0 < k) :
    (k * g2 ^ 2 / g1 * (1 + g1 * (x / g1)) - 2 * (x / g1) * g2 ^ 2) / (1 + g1 * (x / g1)) ^ 5 = g2 ^ 2 / g1 * (k * (1 + x) - 2 * x) / (1 + x) ^ 5 := by
  field_simp

/-- The derivative of the terminal cubic coefficient with respect to the source resistance, taken at zero resistance with g1, g2 and g3 held fixed, is −(4·g1·g3 + 2·g2²). -/
theorem deriv_terminal_cubic_coefficient_at_zero_source_resistance (g1 g2 g3 : ℝ) (hg1 : 0 < g1) (hg2 : 0 < g2) (hg3 : 0 < g3) (hne : (1 + g1 * 0) ^ 5 ≠ 0) :
    deriv (fun r ↦ (g3 * (1 + g1 * r) - 2 * r * g2 ^ 2) / (1 + g1 * r) ^ 5) 0 = -(4 * g1 * g3 + 2 * g2 ^ 2) := by
  have hder : HasDerivAt (fun r ↦ (g3 * (1 + g1 * r) - 2 * r * g2 ^ 2) / (1 + g1 * r) ^ 5) _ 0 :=
    (((((hasDerivAt_id' _).const_mul g1).const_add 1).const_mul g3).fun_sub (((hasDerivAt_id' _).const_mul 2).mul_const (g2 ^ 2))).fun_div ((((hasDerivAt_id' _).const_mul g1).const_add 1).fun_pow 5) (by positivity)
  rw [hder.deriv]
  ring

/-- The derivative of the terminal cubic coefficient with respect to the transconductance g1, taken at g1 = 0 with g2, g3 and r held fixed, is r·(10·r·g2² − 4·g3). -/
theorem deriv_terminal_cubic_coefficient_at_zero_transconductance (g2 g3 r : ℝ) (hg2 : 0 < g2) (hg3 : 0 < g3) (hr : 0 < r) (hne : (1 + 0 * r) ^ 5 ≠ 0) :
    deriv (fun g1 ↦ (g3 * (1 + g1 * r) - 2 * r * g2 ^ 2) / (1 + g1 * r) ^ 5) 0 = r * (10 * r * g2 ^ 2 - 4 * g3) := by
  have hder : HasDerivAt (fun g1 ↦ (g3 * (1 + g1 * r) - 2 * r * g2 ^ 2) / (1 + g1 * r) ^ 5) _ 0 :=
    (((((hasDerivAt_id' _).mul_const r).const_add 1).const_mul g3).sub_const (2 * r * g2 ^ 2)).fun_div ((((hasDerivAt_id' _).mul_const r).const_add 1).fun_pow 5) (by positivity)
  rw [hder.deriv]
  ring

end CubicCoefficientOfATransistorWith
